import Mathlib

/-!
# Vitrification of an epoxy resist under the DiBenedetto law

An epoxy resist crosslinks during a bake at constant temperature T. Its glass transition temperature T_g rises with the conversion p, the fraction of epoxy groups that have reacted, from T₀ at p = 0 to T₁ at p = 1. The premise is the DiBenedetto law with a constant b, (T_g − T₀)/(T₁ − T₀) = b·p/(1 − (1 − b)·p). The film vitrifies when T_g reaches T, where T₀ < T < T₁. In the theorems, y is the reduced bake temperature (T − T₀)/(T₁ − T₀), and Ds is the difference T₁ − T₀. The conversion at vitrification appears as y/(b + (1 − b)·y).
-/

open Real

namespace VitrificationOfAnEpoxyResistUnder

/-- At the conversion y/(b + (1 − b)·y), the DiBenedetto law gives a reduced glass transition temperature equal to the reduced bake temperature y. -/
theorem reduced_glass_transition_at_vitrification_conversion (y b : ℝ) (hy : 0 < y) (hb : 0 < b) (hne : 1 - (1 - b) * (y / (b + (1 - b) * y)) ≠ 0)
    (hne1 : b + (1 - b) * y ≠ 0) :
    b * (y / (b + (1 - b) * y)) / (1 - (1 - b) * (y / (b + (1 - b) * y))) = y := by
  grind

/-- The derivative of T_g − T₀ with respect to conversion, taken at the vitrification conversion, is (T₁ − T₀)·(b + (1 − b)·y)²/b. -/
theorem glass_transition_slope_at_vitrification (y b Ds : ℝ) (hy : 0 < y) (hb : 0 < b) (hDs : 0 < Ds)
    (hne : 1 - (1 - b) * (y / (b + (1 - b) * y)) ≠ 0) (hne1 : b + (1 - b) * y ≠ 0) :
    deriv (fun p ↦ Ds * b * p / (1 - (1 - b) * p)) (y / (b + (1 - b) * y)) = Ds * (b + (1 - b) * y) ^ 2 / b := by
  have hder : HasDerivAt (fun p ↦ Ds * b * p / (1 - (1 - b) * p)) _ (y / (b + (1 - b) * y)) :=
    ((hasDerivAt_id' _).const_mul (Ds * b)).fun_div (((hasDerivAt_id' _).const_mul (1 - b)).const_sub 1) (by positivity)
  rw [hder.deriv]
  grind

end VitrificationOfAnEpoxyResistUnder
